import Mathlib

/-!
# End-of-range interstitial excess in ion-implanted silicon

An implant amorphises silicon down to the depth xa where the vacancy density G falls to a threshold. Each vacancy's interstitial is displaced in depth, with depth-independent mean x > 0 and standard deviation ww. The net number of recoils crossing xa per area is x·G(xa)·(1 + c₁ + …), where c₁ = (x² + ww²)/(2·x·ll) and ll = −G/G′ is the damage decay length at xa. For a rigid shift, this number is the integral of G over the shift distance just above xa.

Measured in damage widths, z is the interface's distance beyond the damage peak, k is a rigid shift, and aa is the ion peak's distance beyond the damage peak. For Gaussian profiles, widths are standard deviations, and rr is the ion width divided by the damage width.
-/

open Real

namespace EndOfRangeInterstitialExcessIn

/-- For the example of a Lorentzian damage profile, the recoil excess in reduced units is arctan z − arctan(z − k). Its derivative with respect to the rigid shift k at k = 0 equals 1/(1 + z²), the damage at the interface. -/
theorem lorentzian_recoil_excess_slope_at_zero_shift (z : ℝ) (hz : 0 < z) :
    deriv (fun k ↦ arctan z - arctan (z - k)) 0 = 1 / (1 + z ^ 2) := by
  have hder : HasDerivAt (fun k ↦ arctan z - arctan (z - k)) _ 0 :=
    ((hasDerivAt_id' _).const_sub z).arctan.const_sub (arctan z)
  rw [hder.deriv]
  ring

/-- At fixed spread ww and decay length ll, the derivative of the correction c₁ with respect to the mean shift x vanishes at x = ww. -/
theorem recoil_correction_stationary_at_shift_eq_spread (ww ll : ℝ) (hww : 0 < ww) (hll : 0 < ll) :
    deriv (fun x ↦ (x ^ 2 + ww ^ 2) / (2 * x * ll)) ww = 0 := by
  have hder : HasDerivAt (fun x ↦ (x ^ 2 + ww ^ 2) / (2 * x * ll)) _ ww :=
    (((hasDerivAt_id' _).fun_pow 2).add_const (ww ^ 2)).fun_div (((hasDerivAt_id' _).const_mul 2).mul_const ll) (by positivity)
  rw [hder.deriv]
  ring

/-- When the mean shift equals the spread, the correction c₁ equals ww/ll, the spread divided by the damage decay length. -/
theorem recoil_correction_value_at_shift_eq_spread (ww ll : ℝ) (hww : 0 < ww) (hll : 0 < ll) :
    (ww ^ 2 + ww ^ 2) / (2 * ww * ll) = ww / ll := by
  field_simp
  ring

/-- The ratio of the Gaussian ion profile to the Gaussian damage profile at the interface has the exponent (z² − v²)/2, with v = (z − aa)/rr. This exponent equals (1 − 1/rr²)·z²/2 + aa·z/rr² − aa²/(2·rr²). -/
theorem ion_to_damage_gaussian_exponent_expansion (z aa rr : ℝ) (hz : 0 < z) (haa : 0 < aa) (hrr : 0 < rr) :
    (z ^ 2 - ((z - aa) / rr) ^ 2) / 2 = (1 - 1 / rr ^ 2) * z ^ 2 / 2 + aa * z / rr ^ 2 - aa ^ 2 / (2 * rr ^ 2) := by
  ring

end EndOfRangeInterstitialExcessIn
